import Mathlib

/-!
# Iron–gallium pairing in silicon: occupancy, half-pairing temperature and slope of the pairing curve

In gallium-doped silicon, positive interstitial iron is in equilibrium between free sites (density N_s) and pairs with negative gallium (density N_A). Each gallium atom has Z equivalent pair sites and binds at most one iron atom, with temperature-independent binding energy En; kk is Boltzmann's constant. For dilute iron at temperature T, the ratio of paired to free iron is (Z·N_A/N_s)·exp(En/(kk·T)).

In the first theorem, lam is the statistical weight of an occupied free site relative to an empty one, b = exp(En/(kk·T)), and q = Z. In the second, A = N_A, S = N_s/Z, and Tsym = En/(kk·log(S/A)) is the temperature at which half the dilute iron is paired. In the third, x is the temperature and q is instead the prefactor Z·N_A/N_s. Logarithms are natural.
-/

open Real

namespace IronGalliumPairingInSiliconOccupancy

/-- For a gallium atom with summed statistical weight 1 + q·lam·b, lam times the derivative of the logarithm of this sum with respect to lam equals q·lam·b/(1 + q·lam·b), the share of the weight in which the atom holds iron. -/
theorem gallium_occupancy_from_log_derivative_of_weight_sum (lam b q : ℝ) (hlam : 0 < lam) (hb : 0 < b) (hq : 0 < q) :
    lam * deriv (fun lam ↦ log (1 + q * lam * b)) lam = q * lam * b / (1 + q * lam * b) := by
  have hder : HasDerivAt (fun lam ↦ log (1 + q * lam * b)) _ lam :=
    ((((hasDerivAt_id' _).const_mul q).mul_const b).const_add 1).log (by positivity)
  rw [hder.deriv]
  ring

/-- For dilute iron, the gallium density A times the derivative of the half-pairing temperature with respect to A, that is, its slope per unit of log A, equals kk·Tsym²/En. -/
theorem half_pairing_temperature_slope_in_log_gallium_density (En A S kk Tsym : ℝ) (hEn : 0 < En) (hA : 0 < A) (hS : 0 < S) (hkk : 0 < kk)
    (hne : kk * log (S / A) ≠ 0) (eTsym : Tsym = En / (kk * log (S / A))) :
    A * deriv (fun A ↦ En / (kk * log (S / A))) A = kk * Tsym ^ 2 / En := by
  subst eTsym
  have hder : HasDerivAt (fun A ↦ En / (kk * log (S / A))) _ A :=
    (hasDerivAt_const _ En).fun_div ((((hasDerivAt_const _ S).fun_div (hasDerivAt_id' _) (by positivity)).log (by positivity)).const_mul kk) hne
  rw [hder.deriv]
  field_simp
  ring

/-- The logarithm of the ratio q·exp(En/(kk·x)) of paired to free dilute iron has derivative −En/(kk·x²) with respect to the temperature x. -/
theorem temperature_slope_of_log_paired_to_free_ratio (x q En kk : ℝ) (hx : 0 < x) (hq : 0 < q) (hEn : 0 < En) (hkk : 0 < kk) :
    deriv (fun x ↦ log (q * exp (En / (kk * x)))) x = (-En) / (kk * x ^ 2) := by
  have hder : HasDerivAt (fun x ↦ log (q * exp (En / (kk * x)))) _ x :=
    (((hasDerivAt_const _ En).fun_div ((hasDerivAt_id' _).const_mul kk) (by positivity)).exp.const_mul q).log (by positivity)
  rw [hder.deriv]
  field_simp
  ring

end IronGalliumPairingInSiliconOccupancy
